import Mathlib

/-!
# Crossover from phonon-assisted to direct tunnelling out of a trap

An electron is trapped at depth E_t below a parabolic conduction band (effective mass m) in a uniform field F at temperature T. Phonons lift it by an energy ε with Boltzmann weight, and it tunnels through the remaining triangular barrier with WKB probability. The variable v = ε/E_t is the scaled lift. The variable fs = F/F_c is the scaled field, where F_c = kT√(8mE_t)/(qħ) is the crossover field, q the elementary charge and k Boltzmann's constant.

The escape weight is exp(−g·E_t/kT), with scaled exponent g = v + 2(√(1 − v))³/(3·fs). Direct tunnelling (v = 0) has g = 2/(3·fs). For fs < 1 the most probable escape is phonon-assisted, at v = 1 − fs², and has g = 1 − fs²/3. These expressions are taken as given.
-/

open Real

namespace CrossoverFromPhononAssistedToDirect

/-- For fs > 0, the scaled direct tunnelling exponent 2/(3·fs) minus the phonon-assisted expression 1 − fs²/3 equals (1 − fs)²(2 + fs)/(3·fs). -/
theorem direct_minus_assisted_exponent_factorises (fs : ℝ) (hfs : 0 < fs) :
    2 / (3 * fs) - (1 - fs ^ 2 / 3) = (1 - fs) ^ 2 * (2 + fs) / (3 * fs) := by
  field_simp
  ring

/-- For fs > 0, the derivative of the scaled escape exponent with respect to the scaled lift v, taken at v = 0, equals 1 − 1/fs. -/
theorem escape_exponent_slope_at_zero_lift (fs : ℝ) (hfs : 0 < fs) :
    deriv (fun v ↦ v + 2 * (√(1 - v)) ^ 3 / (3 * fs)) 0 = 1 - 1 / fs := by
  have hder : HasDerivAt (fun v ↦ v + 2 * (√(1 - v)) ^ 3 / (3 * fs)) _ 0 :=
    (hasDerivAt_id' _).fun_add ((((((hasDerivAt_id' _).const_sub 1).sqrt (by positivity)).fun_pow 3).const_mul 2).div_const (3 * fs))
  rw [hder.deriv]
  ring

end CrossoverFromPhononAssistedToDirect
